import Mathlib

/-!
# Virtual nitrogen pressure of cracked ammonia and its first correction for N₂ exchange

A nitride such as Fe₄N sits in ideal gas at total pressure Ps, made by cracking a fraction x of pure ammonia. The partial pressures stay fixed at the surface. Ks is the equilibrium value of p(N₂)·p(H₂)³/p(NH₃)². The virtual pressure p_virt = Ks·p(NH₃)²/p(H₂)³ is the solid's N₂ fugacity when ammonia exchange is in equilibrium.

The solid also exchanges N₂. Return to NH₃ is assumed first order in nitrogen activity and N₂ release second order, with constant rate coefficients. The steady state then obeys 1−y = ee·(y²−rr), where y² is the fugacity divided by p_virt, rr = p(N₂)/p_virt and ee = k₂·p_virt/(k₁·p(NH₃)). Here k₁·p(NH₃) and k₂·p(N₂) are the incoming fluxes of nitrogen atoms. The positive root, taken as given, is y = 2(1+ee·rr)/(1+√(1+4·ee·(1+ee·rr))).
-/

open Real

namespace VirtualNitrogenPressureOfCrackedAmmonia

/-- The 1 − x moles of NH₃, x/2 moles of N₂ and 3x/2 moles of H₂ obtained from one mole of ammonia add up to 1 + x moles of gas. -/
theorem total_moles_of_cracked_ammonia (x : ℝ) (hx : 0 < x) :
    1 - x + x / 2 + 3 * x / 2 = 1 + x := by
  ring

/-- With p(NH₃) = Ps·(1 − x)/(1 + x) and p(H₂) = Ps·(3x/2)/(1 + x), the virtual pressure Ks·p(NH₃)²/p(H₂)³ equals Ks·(1 − x)²·(1 + x)/(Ps·(3x/2)³). -/
theorem virtual_pressure_in_terms_of_cracked_fraction (x Ks Ps : ℝ) (hx : 0 < x) (hKs : 0 < Ks) (hPs : 0 < Ps) :
    Ks * (Ps * (1 - x) / (1 + x)) ^ 2 / (Ps * (3 * x / 2) / (1 + x)) ^ 3 = Ks * (1 - x) ^ 2 * (1 + x) / (Ps * (3 * x / 2) ^ 3) := by
  field_simp

/-- For nonzero ammonia partial pressure, the ratio p_virt/p(NH₃) equals Ks·(1 − x)·(1 + x)²/(Ps²·(3x/2)³). -/
theorem ratio_of_virtual_pressure_to_ammonia_pressure (x Ks Ps : ℝ) (hx : 0 < x) (hKs : 0 < Ks) (hPs : 0 < Ps)
    (hne : Ps * (1 - x) / (1 + x) ≠ 0) :
    Ks * (1 - x) ^ 2 * (1 + x) / (Ps * (3 * x / 2) ^ 3) / (Ps * (1 - x) / (1 + x)) = Ks * (1 - x) * (1 + x) ^ 2 / (Ps ^ 2 * (3 * x / 2) ^ 3) := by
  field_simp

/-- At ee = 0, where the solid neither forms nor splits N₂, the squared root y² equals 1, so the fugacity equals the virtual pressure. -/
theorem fugacity_ratio_is_one_without_n2_exchange (rr : ℝ) (hrr : 0 < rr) (hne : 1 + √(1 + 4 * 0 * (1 + 0 * rr)) ≠ 0) :
    (2 * (1 + 0 * rr) / (1 + √(1 + 4 * 0 * (1 + 0 * rr)))) ^ 2 = 1 := by
  norm_num

/-- At fixed rr, the derivative of the fugacity ratio y² with respect to ee is −2(1 − rr) at ee = 0. -/
theorem initial_slope_of_fugacity_ratio (rr : ℝ) (hrr : 0 < rr) (hne : 1 + √(1 + 4 * 0 * (1 + 0 * rr)) ≠ 0) :
    deriv (fun ee ↦ (2 * (1 + ee * rr) / (1 + √(1 + 4 * ee * (1 + ee * rr)))) ^ 2) 0 = (-2) * (1 - rr) := by
  have hder : HasDerivAt (fun ee ↦ (2 * (1 + ee * rr) / (1 + √(1 + 4 * ee * (1 + ee * rr)))) ^ 2) _ 0 :=
    (((((hasDerivAt_id' _).mul_const rr).const_add 1).const_mul 2).fun_div ((((((hasDerivAt_id' _).const_mul 4).fun_mul (((hasDerivAt_id' _).mul_const rr).const_add 1)).const_add 1).sqrt (by positivity)).const_add 1) (by positivity)).fun_pow 2
  rw [hder.deriv]
  simp
  ring

end VirtualNitrogenPressureOfCrackedAmmonia
